import Mathlib

/-!
# Cuprous concentration in copper etching with regenerated cupric ions

A copper film of area A dissolves in a well-mixed bath of constant volume V by Cu + Cu²⁺ → 2 Cu⁺, at k·C₂ moles per area and time. Oxygen reoxidizes Cu⁺ to Cu²⁺ at r·C₁ per volume and time. C₁ and C₂ are the cuprous and cupric concentrations; k and r are constant. With kap = kA/V, the balances are dC₂/dt = −kap·C₂ + r·C₁ and dC₁/dt = 2·kap·C₂ − r·C₁. Initially the bath holds cupric copper at concentration c0 and no cuprous copper.

With S = √((kap + r)² + 4·kap·r), the rate exponents of the growing and decaying modes are lp = (−(kap + r) + S)/2 and lm = (−(kap + r) − S)/2. The symbols u1 and u2 denote the closed-form expressions for C₁ and C₂ at time t. The parameters kap, r and c0 are positive.
-/

open Real

namespace CuprousConcentrationInCopperEtchingWith

/-- At every time t > 0, the cuprous concentration u1 = 2·kap·c0·(exp(lp·t) − exp(lm·t))/S has the time derivative 2·kap·u2 − r·u1, production by etching minus loss by reoxidation. Here u2 = c0·((lp + r)·exp(lp·t) + (lp + kap)·exp(lm·t))/S is the cupric concentration. -/
theorem cuprous_concentration_satisfies_cuprous_balance (kap r t c0 S lm lp u1 u2 : ℝ) (hkap : 0 < kap) (hr : 0 < r) (ht : 0 < t) (hc0 : 0 < c0)
    (eS : S = √((kap + r) ^ 2 + 4 * kap * r)) (elm : lm = ((-(kap + r)) - S) / 2)
    (elp : lp = ((-(kap + r)) + S) / 2)
    (eu1 : u1 = 2 * kap * c0 * (exp (lp * t) - exp (lm * t)) / S)
    (eu2 : u2 = c0 * ((lp + r) * exp (lp * t) + (lp + kap) * exp (lm * t)) / S) :
    deriv (fun t ↦ 2 * kap * c0 * (exp (((-(kap + r)) + √((kap + r) ^ 2 + 4 * kap * r)) / 2 * t) - exp (((-(kap + r)) - √((kap + r) ^ 2 + 4 * kap * r)) / 2 * t)) / √((kap + r) ^ 2 + 4 * kap * r)) t = 2 * kap * u2 - r * u1 := by
  subst eu2 eu1 elp elm eS
  have hder : HasDerivAt (fun t ↦ 2 * kap * c0 * (exp (((-(kap + r)) + √((kap + r) ^ 2 + 4 * kap * r)) / 2 * t) - exp (((-(kap + r)) - √((kap + r) ^ 2 + 4 * kap * r)) / 2 * t)) / √((kap + r) ^ 2 + 4 * kap * r)) _ t :=
    ((((hasDerivAt_id' _).const_mul (((-(kap + r)) + √((kap + r) ^ 2 + 4 * kap * r)) / 2)).exp.fun_sub ((hasDerivAt_id' _).const_mul (((-(kap + r)) - √((kap + r) ^ 2 + 4 * kap * r)) / 2)).exp).const_mul (2 * kap * c0)).div_const (√((kap + r) ^ 2 + 4 * kap * r))
  rw [hder.deriv]
  ring

/-- The expression 2·kap·c0·(exp(lp·t) − exp(lm·t))/S for the cuprous concentration is zero at t = 0. -/
theorem cuprous_concentration_vanishes_initially (kap r c0 : ℝ) (hkap : 0 < kap) (hr : 0 < r) (hc0 : 0 < c0) :
    2 * kap * c0 * (exp (((-(kap + r)) + √((kap + r) ^ 2 + 4 * kap * r)) / 2 * 0) - exp (((-(kap + r)) - √((kap + r) ^ 2 + 4 * kap * r)) / 2 * 0)) / √((kap + r) ^ 2 + 4 * kap * r) = 0 := by
  ring

end CuprousConcentrationInCopperEtchingWith
